import Mathlib

/-!
# Interpolants of semicircular-band Matsubara data: the width of the allowed disc

A fermionic Green function G = −f is known at N Matsubara points z = iωₖ from the spectrum (2/π)√(1−ω²), in units of the half bandwidth. With u = √(1−z²) + iz, this spectrum gives f_sc = 2iu. We take as given that the interpolants with non-negative spectrum of weight at most one are
f/f_sc = (1 + tΠ)/(1 − u²tΠ),
t = u[u·u_N(1−φ) − (1+φ)]/[u(1+φ) + u_N(1−φ)],
Π = ∏ₖ (uₖ² − u²)/(1 − u²uₖ²), k = 1,…,N.
Here uₖ is u at iωₖ, and φ is any holomorphic function on the upper half plane with |φ| ≤ 1. At the next Matsubara point, the allowed values of f fill a disc, and φ = ±1 give the ends of a diameter. In the theorems all variables are real: uk is u_N, Pq is Π, and tp is the product tΠ.
-/

open Real

namespace InterpolantsOfSemicircularBandMatsubaraData

/-- For positive u and tΠ with 1 − u²tΠ ≠ 0, the relative deviation f/f_sc − 1 of an interpolant from the semicircle equals (1 + u²)tΠ/(1 − u²tΠ). -/
theorem relative_deviation_from_semicircle (u tp : ℝ) (hu : 0 < u) (htp : 0 < tp) (hne : 1 - u ^ 2 * tp ≠ 0) :
    (1 + tp) / (1 - u ^ 2 * tp) - 1 = (1 + u ^ 2) * tp / (1 - u ^ 2 * tp) := by
  grind

/-- For positive u and u_N, the choice φ = 1 gives t = −1. -/
theorem t_eq_neg_one_at_phi_one (u uk : ℝ) (hu : 0 < u) (huk : 0 < uk) (hne : u * (1 + 1) + uk * (1 - 1) ≠ 0) :
    u * (u * uk * (1 - 1) - (1 + 1)) / (u * (1 + 1) + uk * (1 - 1)) = -1 := by
  field_simp
  ring

/-- For positive u and u_N, the choice φ = −1 gives t = u². -/
theorem t_eq_u_sq_at_phi_neg_one (u uk : ℝ) (hu : 0 < u) (huk : 0 < uk) (hne : u * (1 + (-1)) + uk * (1 - (-1)) ≠ 0) :
    u * (u * uk * (1 - (-1)) - (1 + (-1))) / (u * (1 + (-1)) + uk * (1 - (-1))) = u ^ 2 := by
  field_simp
  ring

/-- For positive u and Π and nonzero denominators, the value of f/f_sc at t = u² minus its value at t = −1 equals (1 + u²)²Π/[(1 + u²Π)(1 − u⁴Π)]. -/
theorem difference_of_diameter_end_values (u Pq : ℝ) (hu : 0 < u) (hPq : 0 < Pq) (hne : 1 - u ^ 4 * Pq ≠ 0)
    (hne1 : (1 + u ^ 2 * Pq) * (1 - u ^ 4 * Pq) ≠ 0) :
    (1 + u ^ 2 * Pq) / (1 - u ^ 4 * Pq) - (1 - Pq) / (1 + u ^ 2 * Pq) = (1 + u ^ 2) ^ 2 * Pq / ((1 + u ^ 2 * Pq) * (1 - u ^ 4 * Pq)) := by
  field_simp
  ring

end InterpolantsOfSemicircularBandMatsubaraData
